import Mathlib

/-!
# Group and acid terms of the deprotection variance in a chemically amplified resist

A voxel of chemically amplified resist holds B protecting groups. Each survives the bake independently with probability exp(−Kh). Here K is the bake constant and h is the acid concentration, which varies between voxels with mean h̄ and relative standard deviation r. In the theorems, aa = K·h̄ is the mean extent of reaction, and p = exp(−aa) is the survival probability at the mean acid level. For small r, the variance of the surviving fraction is approximately the group term p(1 − p)/B plus the acid term r²·aa²·exp(−2·aa). Changing K varies aa at fixed r. If instead the dose changes at fixed K, with Poisson photon absorption and independent, identically distributed acid yields, aa is proportional to dose and r² is inversely proportional to it. Then bb = aa·r² is constant, and the acid term is bb·aa·exp(−2·aa).
-/

open Real

namespace GroupAndAcidTermsOfThe

/-- For a positive survival probability p, the numerator p(1 − p) of the group term equals 1/4 − (p − 1/2)². -/
theorem group_term_numerator_eq_quarter_sub_square (p : ℝ) (hp : 0 < p) :
    p * (1 - p) = 1 / 4 - (p - 1 / 2) ^ 2 := by
  ring

/-- For aa > 0, the acid term divided by r², namely aa²·exp(−2·aa), has derivative 2·aa·(1 − aa)·exp(−2·aa) with respect to the mean extent of reaction aa. -/
theorem acid_term_derivative_at_fixed_relative_noise (aa : ℝ) (haa : 0 < aa) :
    deriv (fun aa ↦ aa ^ 2 * exp ((-2) * aa)) aa = 2 * aa * (1 - aa) * exp ((-2) * aa) := by
  have hder : HasDerivAt (fun aa ↦ aa ^ 2 * exp ((-2) * aa)) _ aa :=
    ((hasDerivAt_id' _).fun_pow 2).fun_mul ((hasDerivAt_id' _).const_mul (-2)).exp
  rw [hder.deriv]
  ring

/-- For aa > 0 and fixed bb > 0, as when the dose varies at a fixed bake constant, the acid term bb·aa·exp(−2·aa) has derivative bb·(1 − 2·aa)·exp(−2·aa) with respect to aa. -/
theorem acid_term_derivative_under_dose_variation (aa bb : ℝ) (haa : 0 < aa) (hbb : 0 < bb) :
    deriv (fun aa ↦ bb * aa * exp ((-2) * aa)) aa = bb * (1 - 2 * aa) * exp ((-2) * aa) := by
  have hder : HasDerivAt (fun aa ↦ bb * aa * exp ((-2) * aa)) _ aa :=
    ((hasDerivAt_id' _).const_mul bb).fun_mul ((hasDerivAt_id' _).const_mul (-2)).exp
  rw [hder.deriv]
  ring

end GroupAndAcidTermsOfThe
